import Mathlib

/-!
# Bohm speed: ion density slope and the effect of a cold electron group

Cold, singly charged ions of mass M enter a steady, planar, collisionless sheath at speed u. With p the potential drop and w = Mu²/e, flux and energy conservation give their density relative to the edge as 1/√(1 + 2p/w). The Bohm speed is √(eTₛ/M), where e is the elementary charge and Tₛ = 2/⟨1/E⟩ is the screening temperature, averaged over edge electron energies E (energies and temperatures in volts).

In the last two theorems the electrons are a mixture: a main population with screening temperature a, and a cold Maxwellian group of temperature b. The cold fraction is p in the Bohm speed derivative and d in the final identity. Since ⟨1/E⟩ is additive over populations, the mixture's screening temperature is 1/((1 − d)/a + d/b). Its Bohm speed relative to that of the main population alone is 1/√(1 − p + pa/b).
-/

open Real

namespace BohmSpeedIonDensitySlopeAnd

/-- For w > 0, the relative ion density 1/√(1 + 2p/w) has derivative −1/w with respect to the potential drop p at p = 0. -/
theorem relative_ion_density_slope_at_sheath_edge (w : ℝ) (hw : 0 < w) (hne : √(1 + 2 * 0 / w) ≠ 0) :
    deriv (fun p ↦ 1 / √(1 + 2 * p / w)) 0 = (-1) / w := by
  have hder : HasDerivAt (fun p ↦ 1 / √(1 + 2 * p / w)) _ 0 :=
    (hasDerivAt_const _ 1).fun_div (((((hasDerivAt_id' _).const_mul 2).div_const w).const_add 1).sqrt (by positivity)) (by positivity)
  rw [hder.deriv]
  simp
  ring

/-- For positive temperatures a and b, the Bohm speed ratio 1/√(1 − p + pa/b) has derivative −(a/b − 1)/2 with respect to the cold fraction p at p = 0. -/
theorem bohm_speed_ratio_slope_at_zero_cold_fraction (a b : ℝ) (ha : 0 < a) (hb : 0 < b) (hne : √(1 - 0 + 0 * a / b) ≠ 0) :
    deriv (fun p ↦ 1 / √(1 - p + p * a / b)) 0 = (-(a / b - 1)) / 2 := by
  have hder : HasDerivAt (fun p ↦ 1 / √(1 - p + p * a / b)) _ 0 :=
    (hasDerivAt_const _ 1).fun_div ((((hasDerivAt_id' _).const_sub 1).fun_add (((hasDerivAt_id' _).mul_const a).div_const b)).sqrt (by positivity)) (by positivity)
  rw [hder.deriv]
  simp
  ring

/-- For positive a, b and d and nonzero denominators, the mixture's screening temperature equals b/d divided by 1 + (1 − d)b/(da). Here (1 − d)b/(da) is the ratio of the main population's term to the cold group's term in the inverse screening temperature. -/
theorem mixture_screening_temperature_factored_by_cold_term (a b d : ℝ) (ha : 0 < a) (hb : 0 < b) (hd : 0 < d) (hne : (1 - d) / a + d / b ≠ 0)
    (hne1 : 1 + (1 - d) * b / (d * a) ≠ 0) :
    1 / ((1 - d) / a + d / b) = b / d / (1 + (1 - d) * b / (d * a)) := by
  field_simp
  ring

end BohmSpeedIonDensitySlopeAnd
